import Mathlib

/-!
# Silane pyrolysis with hydrogen inhibition

Silane decomposes reversibly, SiH₄ ⇌ SiH₂ + H₂, with rate coefficients k1 (forward) and km (reverse). Silylene is also captured by silane, SiH₂ + SiH₄ → Si₂H₆, with coefficient k2. The gas is homogeneous at constant volume and temperature, the coefficients are constant, disilane is not lost, and silylene is treated as stationary.

S, H and X are the concentrations of SiH₄, H₂ and SiH₂; S0 and H0 are the initial concentrations of SiH₄ and H₂. Hs = H0 + (S0 − S)/2 is the hydrogen concentration that stoichiometry assigns to S, and Q = km·Hs + k2·S is the total loss rate of silylene divided by its concentration. The conversion is xi = 1 − S/S0, t is the time, and log is the natural logarithm.
-/

open Real

namespace SilanePyrolysisWithHydrogenInhibition

/-- At the silylene concentration X = k1·S/(km·H + k2·S), the formation of silylene balances its consumption by hydrogen and by silane. -/
theorem silylene_net_rate_eq_zero (S H k1 km k2 X : ℝ) (hS : 0 < S) (hH : 0 < H) (hk1 : 0 < k1) (hkm : 0 < km)
    (hk2 : 0 < k2) (eX : X = k1 * S / (km * H + k2 * S)) :
    k1 * S - km * H * X - k2 * X * S = 0 := by
  subst eX
  field_simp
  ring

/-- With silylene at its stationary concentration, the mass-action expression for the rate of change of silane equals −2·k1·k2·S²/(km·H + k2·S). -/
theorem silane_rate_at_stationary_silylene (S H k1 km k2 X : ℝ) (hS : 0 < S) (hH : 0 < H) (hk1 : 0 < k1) (hkm : 0 < km)
    (hk2 : 0 < k2) (eX : X = k1 * S / (km * H + k2 * S)) :
    (-k1) * S + km * H * X - k2 * X * S = (-2) * k1 * k2 * S ^ 2 / (km * H + k2 * S) := by
  subst eX
  field_simp
  ring

/-- With silylene at its stationary concentration, the net rate of hydrogen formation equals k1·k2·S²/(km·H + k2·S). -/
theorem hydrogen_rate_at_stationary_silylene (S H k1 km k2 X : ℝ) (hS : 0 < S) (hH : 0 < H) (hk1 : 0 < k1) (hkm : 0 < km)
    (hk2 : 0 < k2) (eX : X = k1 * S / (km * H + k2 * S)) :
    k1 * S - km * H * X = k1 * k2 * S ^ 2 / (km * H + k2 * S) := by
  subst eX
  field_simp
  ring

/-- The expression that the time law equates to 2·k1·k2·t, a logarithm plus a difference of reciprocals in the silane concentration, has the derivative −Q/S² with respect to S. -/
theorem deriv_time_law_wrt_silane (S S0 H0 km k2 Hs Q : ℝ) (hS : 0 < S) (hS0 : 0 < S0) (hH0 : 0 < H0) (hkm : 0 < km)
    (hk2 : 0 < k2) (eHs : Hs = H0 + (S0 - S) / 2) (eQ : Q = km * Hs + k2 * S) :
    deriv (fun S ↦ (k2 - km / 2) * log (S0 / S) + km * (H0 + S0 / 2) * (1 / S - 1 / S0)) S = (-Q) / S ^ 2 := by
  subst eQ eHs
  have hder : HasDerivAt (fun S ↦ (k2 - km / 2) * log (S0 / S) + km * (H0 + S0 / 2) * (1 / S - 1 / S0)) _ S :=
    ((((hasDerivAt_const _ S0).fun_div (hasDerivAt_id' _) (by positivity)).log (by positivity)).const_mul (k2 - km / 2)).fun_add ((((hasDerivAt_const _ 1).fun_div (hasDerivAt_id' _) (by positivity)).sub_const (1 / S0)).const_mul (km * (H0 + S0 / 2)))
  rw [hder.deriv]
  field_simp
  ring

/-- The conversion-dependent factor of the delay caused by hydrogen in initially pure silane, xi/(1 − xi) + log(1 − xi), has the derivative xi/(1 − xi)² with respect to xi. -/
theorem deriv_hydrogen_delay_factor_wrt_conversion (xi : ℝ) (hxi : 0 < xi) (hne : 1 - xi ≠ 0) (hne1 : (1 - xi) ^ 2 ≠ 0) :
    deriv (fun xi ↦ xi / (1 - xi) + log (1 - xi)) xi = xi / (1 - xi) ^ 2 := by
  have hder : HasDerivAt (fun xi ↦ xi / (1 - xi) + log (1 - xi)) _ xi :=
    ((hasDerivAt_id' _).fun_div ((hasDerivAt_id' _).const_sub 1) hne).fun_add (((hasDerivAt_id' _).const_sub 1).log hne)
  rw [hder.deriv]
  field_simp
  ring

/-- With hydrogen tied to silane by stoichiometry, the stationary silylene concentration has the derivative k1·km·(H0 + S0/2)/Q² with respect to S. -/
theorem deriv_stationary_silylene_wrt_silane (S S0 H0 k1 km k2 Hs Q : ℝ) (hS : 0 < S) (hS0 : 0 < S0) (hH0 : 0 < H0) (hk1 : 0 < k1)
    (hkm : 0 < km) (hk2 : 0 < k2) (hne : km * (H0 + (S0 - S) / 2) + k2 * S ≠ 0)
    (hne1 : Q ^ 2 ≠ 0) (eHs : Hs = H0 + (S0 - S) / 2) (eQ : Q = km * Hs + k2 * S) :
    deriv (fun S ↦ k1 * S / (km * (H0 + (S0 - S) / 2) + k2 * S)) S = k1 * km * (H0 + S0 / 2) / Q ^ 2 := by
  subst eQ eHs
  have hder : HasDerivAt (fun S ↦ k1 * S / (km * (H0 + (S0 - S) / 2) + k2 * S)) _ S :=
    ((hasDerivAt_id' _).const_mul k1).fun_div ((((((hasDerivAt_id' _).const_sub S0).div_const 2).const_add H0).const_mul km).fun_add ((hasDerivAt_id' _).const_mul k2)) hne
  rw [hder.deriv]
  ring

end SilanePyrolysisWithHydrogenInhibition
